import Mathlib

/-!
# CO on Pt(111): how shifting a well or the hop saddle changes residence time and desorption site

A CO molecule on a model Pt(111) surface starts on a top site. It hops from top to bridge at rate a and back at rate b, and desorbs irreversibly at rate e1 from top and e2 from bridge. Jumps are memoryless, with positive rates; p1 and p2 are the top and bridge occupation probabilities at time t.

The following formulas are taken as given. With D = a·e2+b·e1+e1·e2, the mean times spent on top and bridge are (b+e2)/D and a/D, the mean escape time is tau = (a+b+e2)/D, and the probability of desorbing from top is P = e1·(b+e2)/D.

For Arrhenius rates at temperature T, an energy shift δ gives the factor lam = exp(−δ/(k_B·T)). Deepening a well by δ multiplies both rates out of it by lam. Raising the hop saddle by δ multiplies a and b by lam, turning D into Dp = lam·(a·e2+b·e1)+e1·e2.
-/

open Real

namespace CoOnPtHowShiftingA

/-- For the sample rates a = 2, b = 1, e1 = 1, the occupations p1 = (2·exp(−2t) + exp(−5t))/3 and p2 = 2·(exp(−2t) − exp(−5t))/3 satisfy the top-site rate equation dp1/dt = −(a + e1)·p1 + b·p2 for t > 0. -/
theorem example_top_occupation_satisfies_rate_equation (t p1 p2 : ℝ) (ht : 0 < t) (ep1 : p1 = 2 * exp ((-2) * t) / 3 + exp ((-5) * t) / 3)
    (ep2 : p2 = 2 * (exp ((-2) * t) - exp ((-5) * t)) / 3) :
    deriv (fun t ↦ 2 * exp ((-2) * t) / 3 + exp ((-5) * t) / 3) t = (-(2 + 1)) * p1 + 1 * p2 := by
  subst ep2 ep1
  have hder : HasDerivAt (fun t ↦ 2 * exp ((-2) * t) / 3 + exp ((-5) * t) / 3) _ t :=
    ((((hasDerivAt_id' _).const_mul (-2)).exp.const_mul 2).div_const 3).fun_add (((hasDerivAt_id' _).const_mul (-5)).exp.div_const 3)
  rw [hder.deriv]
  ring

/-- For the sample rates a = 2, b = 1, e2 = 3, the same p1 and p2 satisfy the bridge-site rate equation dp2/dt = a·p1 − (b + e2)·p2 for t > 0. -/
theorem example_bridge_occupation_satisfies_rate_equation (t p1 p2 : ℝ) (ht : 0 < t) (ep1 : p1 = 2 * exp ((-2) * t) / 3 + exp ((-5) * t) / 3)
    (ep2 : p2 = 2 * (exp ((-2) * t) - exp ((-5) * t)) / 3) :
    deriv (fun t ↦ 2 * (exp ((-2) * t) - exp ((-5) * t)) / 3) t = 2 * p1 - (1 + 3) * p2 := by
  subst ep2 ep1
  have hder : HasDerivAt (fun t ↦ 2 * (exp ((-2) * t) - exp ((-5) * t)) / 3) _ t :=
    ((((hasDerivAt_id' _).const_mul (-2)).exp.fun_sub ((hasDerivAt_id' _).const_mul (-5)).exp).const_mul 2).div_const 3
  rw [hder.deriv]
  ring

/-- Multiplying both rates out of the top well, a and e1, by lam leaves the probability P of desorbing from top unchanged. -/
theorem top_desorption_probability_unchanged_by_top_well_shift (a b e1 e2 lam D P : ℝ) (ha : 0 < a) (hb : 0 < b) (he1 : 0 < e1) (he2 : 0 < e2)
    (hlam : 0 < lam) (eD : D = a * e2 + b * e1 + e1 * e2) (eP : P = e1 * (b + e2) / D) :
    lam * e1 * (b + e2) / (lam * a * e2 + b * (lam * e1) + lam * e1 * e2) = P := by
  subst eP eD
  field_simp

/-- Multiplying both rates out of the bridge well, b and e2, by lam leaves the probability P of desorbing from top unchanged. -/
theorem top_desorption_probability_unchanged_by_bridge_well_shift (a b e1 e2 lam D P : ℝ) (ha : 0 < a) (hb : 0 < b) (he1 : 0 < e1) (he2 : 0 < e2)
    (hlam : 0 < lam) (eD : D = a * e2 + b * e1 + e1 * e2) (eP : P = e1 * (b + e2) / D) :
    e1 * (lam * b + lam * e2) / (a * (lam * e2) + lam * b * e1 + e1 * (lam * e2)) = P := by
  subst eP eD
  field_simp

/-- When a and e1 are multiplied by lam, the relative change in the mean escape time is the top site's share of that time, ((b + e2)/D)/tau, times (1/lam − 1). -/
theorem relative_escape_time_change_under_top_well_shift (a b e1 e2 lam D tau : ℝ) (ha : 0 < a) (hb : 0 < b) (he1 : 0 < e1) (he2 : 0 < e2)
    (hlam : 0 < lam) (eD : D = a * e2 + b * e1 + e1 * e2) (etau : tau = (a + b + e2) / D) :
    (lam * a + b + e2) / (lam * a * e2 + b * (lam * e1) + lam * e1 * e2) / tau - 1 = (b + e2) / D / tau * (1 / lam - 1) := by
  subst etau eD
  field_simp
  ring

/-- When b and e2 are multiplied by lam, the relative change in the mean escape time is the bridge site's share of that time, (a/D)/tau, times (1/lam − 1). -/
theorem relative_escape_time_change_under_bridge_well_shift (a b e1 e2 lam D tau : ℝ) (ha : 0 < a) (hb : 0 < b) (he1 : 0 < e1) (he2 : 0 < e2)
    (hlam : 0 < lam) (eD : D = a * e2 + b * e1 + e1 * e2) (etau : tau = (a + b + e2) / D) :
    (a + lam * b + lam * e2) / (a * (lam * e2) + lam * b * e1 + e1 * (lam * e2)) / tau - 1 = a / D / tau * (1 / lam - 1) := by
  subst etau eD
  field_simp
  ring

/-- Multiplying both hop rates a and b by lam changes the mean escape time by (1 − lam)·a·e2·(e2 − e1)/(D·Dp). -/
theorem escape_time_change_under_saddle_shift (a b e1 e2 lam D Dp tau : ℝ) (ha : 0 < a) (hb : 0 < b) (he1 : 0 < e1) (he2 : 0 < e2)
    (hlam : 0 < lam) (eD : D = a * e2 + b * e1 + e1 * e2)
    (eDp : Dp = lam * (a * e2 + b * e1) + e1 * e2) (etau : tau = (a + b + e2) / D) :
    (lam * a + lam * b + e2) / (lam * a * e2 + lam * b * e1 + e1 * e2) - tau = (1 - lam) * a * e2 * (e2 - e1) / (D * Dp) := by
  subst etau eDp eD
  field_simp
  ring

/-- Multiplying both hop rates a and b by lam changes the probability of desorbing from top by (1 − lam)·a·e1·e2²/(D·Dp). -/
theorem top_desorption_probability_change_under_saddle_shift (a b e1 e2 lam D Dp P : ℝ) (ha : 0 < a) (hb : 0 < b) (he1 : 0 < e1) (he2 : 0 < e2)
    (hlam : 0 < lam) (eD : D = a * e2 + b * e1 + e1 * e2)
    (eDp : Dp = lam * (a * e2 + b * e1) + e1 * e2) (eP : P = e1 * (b + e2) / D) :
    e1 * (lam * b + e2) / (lam * a * e2 + lam * b * e1 + e1 * e2) - P = (1 - lam) * a * e1 * e2 ^ 2 / (D * Dp) := by
  subst eP eDp eD
  field_simp
  ring

end CoOnPtHowShiftingA
